import Mathlib

/-!
# Singlet and triplet pairing vertices from spin and charge fluctuations

Electrons in one band interact through an on-site repulsion u = U > 0. Propagators carry no self-energy and vertices are static; a positive vertex is repulsive. p = Π > 0 is the particle-hole bubble per spin and site at momentum transfer q = k − k′, and x = UΠ. The pairing vertex keeps the bare U, the crossed ladder U²Π/(1 − UΠ) and the chain with an even number of bubbles, U³Π²/(1 − U²Π²). These geometric sums, valid for UΠ < 1, are taken as given. In the gap equation the ladder, moved to momentum q, enters with a plus sign for singlet and a minus sign for triplet pairing, where the bare U drops out. The spin and charge susceptibilities are χs = Π/(1 − UΠ) and χc = Π/(1 + UΠ). The theorems are algebraic identities that assume nonzero denominators.
-/

open Real

namespace SingletAndTripletPairingVerticesFrom

/-- The bare repulsion, the crossed ladder and the even bubble chain add up to the singlet vertex Vs = U + (3/2)U²χs − (1/2)U²χc. -/
theorem singlet_vertex_in_spin_and_charge_susceptibilities (u p : ℝ) (hu : 0 < u) (hp : 0 < p) (hne : 1 - u * p ≠ 0) (hne1 : 1 - u ^ 2 * p ^ 2 ≠ 0) :
    u + u ^ 2 * p / (1 - u * p) + u ^ 3 * p ^ 2 / (1 - u ^ 2 * p ^ 2) = u + 3 / 2 * u ^ 2 * p / (1 - u * p) - 1 / 2 * u ^ 2 * p / (1 + u * p) := by
  field_simp
  ring

/-- The even bubble chain minus the crossed ladder equals the triplet vertex Vt = −(1/2)U²χs − (1/2)U²χc. -/
theorem triplet_vertex_in_spin_and_charge_susceptibilities (u p : ℝ) (hu : 0 < u) (hp : 0 < p) (hne : 1 - u * p ≠ 0) (hne1 : 1 - u ^ 2 * p ^ 2 ≠ 0) :
    (-u ^ 2) * p / (1 - u * p) + u ^ 3 * p ^ 2 / (1 - u ^ 2 * p ^ 2) = (-1) / 2 * u ^ 2 * p / (1 - u * p) - 1 / 2 * u ^ 2 * p / (1 + u * p) := by
  field_simp
  ring

/-- The triplet vertex −(1/2)U²χs − (1/2)U²χc equals −U²Π/(1 − U²Π²), the closed form of the chain with an odd number of bubbles. -/
theorem triplet_vertex_eq_odd_bubble_chain (u p : ℝ) (hu : 0 < u) (hp : 0 < p) (hne : 1 - u * p ≠ 0) (hne1 : 1 - u ^ 2 * p ^ 2 ≠ 0) :
    (-1) / 2 * u ^ 2 * p / (1 - u * p) - 1 / 2 * u ^ 2 * p / (1 + u * p) = (-u ^ 2) * p / (1 - u ^ 2 * p ^ 2) := by
  field_simp
  ring

/-- In terms of x = UΠ, the singlet vertex divided by U equals g(x) = (1 + x + x²)/(1 − x²). -/
theorem reduced_singlet_vertex_as_single_fraction (x : ℝ) (hx : 0 < x) (hne : 1 - x ≠ 0) (hne1 : 1 - x ^ 2 ≠ 0) :
    1 + 3 / 2 * x / (1 - x) - 1 / 2 * x / (1 + x) = (1 + x + x ^ 2) / (1 - x ^ 2) := by
  field_simp
  ring

/-- The reduced singlet vertex g(x) = Vs/U is the sum of the constant 1, the term x/(1 − x²), odd in x, and the term 2x²/(1 − x²), even in x. -/
theorem reduced_singlet_vertex_as_constant_plus_odd_and_even_terms (x : ℝ) (hx : 0 < x) (hne : 1 - x ^ 2 ≠ 0) :
    (1 + x + x ^ 2) / (1 - x ^ 2) = 1 + x / (1 - x ^ 2) + 2 * x ^ 2 / (1 - x ^ 2) := by
  field_simp
  ring

end SingletAndTripletPairingVerticesFrom
